import Mathlib

/-!
# Crossing parabolas for hydrogen loss from adsorbed methyl

The step CH₃* → CH₂* + H* on a family of metal surfaces (* marks an adsorbed species) is modelled with two parabolic energy curves of equal curvature k along a reaction coordinate x. The reactant curve is k x²/2, with its minimum at x = 0. The product curve is k (x − d)²/2 + D, where d is the distance between the two minima along x and D is the reaction energy, the energy of the product minimum minus that of the reactant minimum. L is the reorganisation energy k d²/2. D1 and D2 are the reaction energies on two surfaces with the same L. The curves cross at the energy (L + D)²/(4L) above the reactant minimum. For |D| < L this crossing energy is taken as the activation energy, without electronic coupling or zero-point energies.
-/

open Real

namespace CrossingParabolasForHydrogenLossFrom

/-- The energy of the reactant curve minus that of the product curve at x is k d x − (k d²/2 + D), which is linear in x. -/
theorem reactant_minus_product_curve_is_linear (x d k D : ℝ) (hx : 0 < x) (hd : 0 < d) (hk : 0 < k) :
    k * x ^ 2 / 2 - (k * (x - d) ^ 2 / 2 + D) = k * d * x - (k * d ^ 2 / 2 + D) := by
  ring

/-- At x = (k d²/2 + D)/(k d), the reactant curve has the energy (L + D)²/(4L), with L written out as k d²/2. -/
theorem reactant_curve_energy_at_crossing (d k D : ℝ) (hd : 0 < d) (hk : 0 < k) :
    k * ((k * d ^ 2 / 2 + D) / (k * d)) ^ 2 / 2 = (k * d ^ 2 / 2 + D) ^ 2 / (4 * (k * d ^ 2 / 2)) := by
  field_simp
  ring

/-- At x = (k d²/2 + D)/(k d), the product curve has the energy (L + D)²/(4L), with L written out as k d²/2. -/
theorem product_curve_energy_at_crossing (d k D : ℝ) (hd : 0 < d) (hk : 0 < k) :
    k * ((k * d ^ 2 / 2 + D) / (k * d) - d) ^ 2 / 2 + D = (k * d ^ 2 / 2 + D) ^ 2 / (4 * (k * d ^ 2 / 2)) := by
  field_simp
  ring

/-- The derivative of the crossing energy with respect to the reaction energy D, at fixed reorganisation energy L, is 1/2 + D/(2L). -/
theorem deriv_crossing_energy_wrt_reaction_energy (L D : ℝ) (hL : 0 < L) :
    deriv (fun D ↦ (L + D) ^ 2 / (4 * L)) D = 1 / 2 + D / (2 * L) := by
  have hder : HasDerivAt (fun D ↦ (L + D) ^ 2 / (4 * L)) _ D :=
    (((hasDerivAt_id' _).const_add L).fun_pow 2).div_const (4 * L)
  rw [hder.deriv]
  field_simp
  ring

/-- The crossing energy measured from the product minimum is (L − D)²/(4L). -/
theorem crossing_energy_above_product_minimum (L D : ℝ) (hL : 0 < L) :
    (L + D) ^ 2 / (4 * L) - D = (L - D) ^ 2 / (4 * L) := by
  field_simp
  ring

/-- The derivative of the crossing energy with respect to the reorganisation energy L, at fixed reaction energy D, is α(1 − α), where α = (L + D)/(2L) is the position of the crossing as a fraction of the distance d. -/
theorem deriv_crossing_energy_wrt_reorganisation_energy (L D : ℝ) (hL : 0 < L) :
    deriv (fun L ↦ (L + D) ^ 2 / (4 * L)) L = (L + D) / (2 * L) * (1 - (L + D) / (2 * L)) := by
  have hder : HasDerivAt (fun L ↦ (L + D) ^ 2 / (4 * L)) _ L :=
    (((hasDerivAt_id' _).add_const D).fun_pow 2).fun_div ((hasDerivAt_id' _).const_mul 4) (by positivity)
  rw [hder.deriv]
  field_simp
  ring

/-- For two surfaces with the same L, the difference in crossing energy is the difference in reaction energy, D2 − D1, times 1/2 + (D1 + D2)/(4L). -/
theorem crossing_energy_difference_between_two_surfaces (L D1 D2 : ℝ) (hL : 0 < L) :
    (L + D2) ^ 2 / (4 * L) - (L + D1) ^ 2 / (4 * L) = (D2 - D1) * (1 / 2 + (D1 + D2) / (4 * L)) := by
  field_simp
  ring

end CrossingParabolasForHydrogenLossFrom
